import Mathlib

/-!
# Spin admixture and spin-flip collisions in a metal

In a model metal, spin-orbit coupling mixes two orbitals of opposite spin, so each band state carries a minority-spin weight b² = ½(1 − ε/√(ε² + λ²)). Here ε is the orbital splitting without spin-orbit coupling, and λ > 0 is the splitting that spin-orbit coupling alone would give. The variable x is the ratio ε/λ.

Scatterers are spin-independent, and their matrix elements between the orbitals have equal mean squares and independent random phases. A collision between states with minority-spin weights y and q then flips the spin label with probability y(1 − q) + q(1 − y).

In the theorem on a single state, y is instead the total weight of the state (1 when normalised), q its minority-spin weight and y − q its majority-spin weight.
-/

open Real

namespace SpinAdmixtureAndSpinFlipCollisions

/-- Twice the minority-spin weight of a band state, 1 − x/√(x² + 1), equals the reciprocal of √(x² + 1)(√(x² + 1) + x). -/
theorem twice_minority_spin_weight_eq_reciprocal (x : ℝ) (hne : √(x ^ 2 + 1) ≠ 0) (hne1 : √(x ^ 2 + 1) * (√(x ^ 2 + 1) + x) ≠ 0) :
    1 - x / √(x ^ 2 + 1) = 1 / (√(x ^ 2 + 1) * (√(x ^ 2 + 1) + x)) := by
  grind

/-- One minus twice the spin-flip probability of a collision is a product of two factors, one for each state. Each factor is one minus twice the minority-spin weight of that state. -/
theorem one_sub_twice_flip_probability_eq_mul (y q : ℝ) (hy : 0 < y) (hq : 0 < q) :
    1 - 2 * (y * (1 - q) + q * (1 - y)) = (1 - 2 * y) * (1 - 2 * q) := by
  ring

/-- The square of a state's total weight, minus the square of the difference between its majority-spin and minority-spin weights, is four times the product of these two weights. -/
theorem total_weight_sq_sub_spin_difference_sq (y q : ℝ) (hy : 0 < y) (hq : 0 < q) :
    y ^ 2 - (y - 2 * q) ^ 2 = 4 * q * (y - q) := by
  ring

end SpinAdmixtureAndSpinFlipCollisions
